import Mathlib

/-!
# Spring-loaded spherical tip under van der Waals attraction

A spherical tip of radius R on a cantilever is attracted by a flat surface. The cantilever is a linear spring of stiffness k along the surface normal. The attraction comes from pairwise additive, non-retarded dispersion forces with Hamaker constant H. The gap d is the distance from the lowest point of the tip to the surface, and the height z is the gap that would exist if the cantilever were undeflected.

For d ≪ R the attraction is HR/(6d²), with energy −HR/(6d). In this approximation, x = d/d_c is the gap in units of d_c = (HR/(3k))^(1/3), and x + 1/(2x²) is the height z at which the tip is in equilibrium, in the same units. Without the restriction to small gaps, the attraction of the whole sphere is 2HR³/(3d²(d + 2R)²).
-/

open Real

namespace SpringLoadedSphericalTipUnderVan

/-- The derivative of the spring energy plus the close-gap attraction energy with respect to the gap, at fixed height, is the close-gap attraction minus the spring force k(z − d). -/
theorem deriv_total_energy_wrt_gap (d R H k z : ℝ) (hd : 0 < d) (hR : 0 < R) (hH : 0 < H) (hk : 0 < k) (hz : 0 < z) :
    deriv (fun d ↦ k * (z - d) ^ 2 / 2 - H * R / (6 * d)) d = (-k) * (z - d) + H * R / (6 * d ^ 2) := by
  have hder : HasDerivAt (fun d ↦ k * (z - d) ^ 2 / 2 - H * R / (6 * d)) _ d :=
    (((((hasDerivAt_id' _).const_sub z).fun_pow 2).const_mul k).div_const 2).fun_sub ((hasDerivAt_const _ (H * R)).fun_div ((hasDerivAt_id' _).const_mul 6) (by positivity))
  rw [hder.deriv]
  ring

/-- The scaled equilibrium height minus 3/2 equals (x − 1)²(2x + 1)/(2x²) at every positive scaled gap x. -/
theorem scaled_equilibrium_height_sub_three_halves (x : ℝ) (hx : 0 < x) :
    x + 1 / (2 * x ^ 2) - 3 / 2 = (x - 1) ^ 2 * (2 * x + 1) / (2 * x ^ 2) := by
  field_simp
  ring

/-- The derivative of the scaled equilibrium height with respect to the scaled gap x is 1 − 1/x³. -/
theorem deriv_scaled_equilibrium_height (x : ℝ) (hx : 0 < x) :
    deriv (fun x ↦ x + 1 / (2 * x ^ 2)) x = 1 - 1 / x ^ 3 := by
  have hder : HasDerivAt (fun x ↦ x + 1 / (2 * x ^ 2)) _ x :=
    (hasDerivAt_id' _).fun_add ((hasDerivAt_const _ 1).fun_div (((hasDerivAt_id' _).fun_pow 2).const_mul 2) (by positivity))
  rw [hder.deriv]
  field_simp
  ring

/-- The negative derivative of the whole-sphere attraction with respect to the gap is 8HR³(d + R)/(3d³(d + 2R)³). -/
theorem neg_deriv_whole_sphere_attraction (d R H : ℝ) (hd : 0 < d) (hR : 0 < R) (hH : 0 < H) :
    -deriv (fun d ↦ 2 * H * R ^ 3 / (3 * d ^ 2 * (d + 2 * R) ^ 2)) d = 8 * H * R ^ 3 * (d + R) / (3 * d ^ 3 * (d + 2 * R) ^ 3) := by
  have hder : HasDerivAt (fun d ↦ 2 * H * R ^ 3 / (3 * d ^ 2 * (d + 2 * R) ^ 2)) _ d :=
    (hasDerivAt_const _ (2 * H * R ^ 3)).fun_div ((((hasDerivAt_id' _).fun_pow 2).const_mul 3).fun_mul (((hasDerivAt_id' _).add_const (2 * R)).fun_pow 2)) (by positivity)
  rw [hder.deriv]
  field_simp
  ring

end SpringLoadedSphericalTipUnderVan
